import Mathlib

/-!
# Lower bound on the energy of jellium: algebra and calculus steps

Jellium consists of N electrons in a neutralising uniform background, with volume 4πr₀³/3 per electron and Coulomb interaction e²/distance. To bound the potential energy, each electron is replaced by a uniformly charged ball of radius a. At distance r < a from its centre, a unit-charge ball has potential (3a² − r²)/(2a³), compared with 1/r for a point. With t = a/r₀, the potential energy is at least −Ne²b(t)/r₀, where b(t) = 3/(5t) + (2π/5)(3/(4π))t².

Adding the kinetic bound, the energy per electron in rydbergs is at least p/x² − q/x, where x is r₀ in Bohr radii, p = (3/5)(9π/4)^(2/3) and q = 9/5.

The Hartree–Fock exchange energy involves the integral of j₁(z)²/z over z, the Fermi wave number times the electron separation. The spherical Bessel functions are j₀(z) = sin z/z and j₁(z) = sin z/z² − cos z/z.
-/

open Real

namespace LowerBoundOnTheEnergyOf

/-- For positive r and a, the point-charge potential 1/r minus the expression (3a² − r²)/(2a³) for the potential inside a uniformly charged ball equals (a − r)²(2a + r)/(2a³r). -/
theorem point_minus_ball_potential_factorises (r a : ℝ) (hr : 0 < r) (ha : 0 < a) :
    1 / r - (3 * a ^ 2 - r ^ 2) / (2 * a ^ 3) = (a - r) ^ 2 * (2 * a + r) / (2 * a ^ 3 * r) := by
  field_simp
  ring

/-- For every positive ratio t of the ball radius to r₀, the coefficient b(t) in the potential energy bound equals 9/10 + 3(t − 1)²(t + 2)/(10t). -/
theorem potential_bound_coefficient_eq_nine_tenths_plus_remainder (t : ℝ) (ht : 0 < t) :
    3 / (5 * t) + 2 * π / 5 * (3 / (4 * π)) * t ^ 2 = 9 / 10 + 3 * (t - 1) ^ 2 * (t + 2) / (10 * t) := by
  field_simp
  ring

/-- For a positive density parameter x and any positive coefficients p and q, the expression p/x² − q/x in the energy bound equals p(1/x − q/(2p))² minus the density-independent term q²/(4p). -/
theorem energy_bound_completed_square (x p q : ℝ) (hx : 0 < x) (hp : 0 < p) (hq : 0 < q) :
    p / x ^ 2 - q / x = p * (1 / x - q / (2 * p)) ^ 2 - q ^ 2 / (4 * p) := by
  field_simp
  ring

/-- For z > 0, the derivative of j₀(z)² + j₁(z)² with respect to z equals −4j₁(z)²/z, which is −4 times the integrand of the exchange integral. -/
theorem deriv_spherical_bessel_sum_of_squares (z : ℝ) (hz : 0 < z) :
    deriv (fun z ↦ (sin z / z) ^ 2 + (sin z / z ^ 2 - cos z / z) ^ 2) z = (-4) * (sin z / z ^ 2 - cos z / z) ^ 2 / z := by
  have hder : HasDerivAt (fun z ↦ (sin z / z) ^ 2 + (sin z / z ^ 2 - cos z / z) ^ 2) _ z :=
    (((hasDerivAt_id' _).sin.fun_div (hasDerivAt_id' _) (by positivity)).fun_pow 2).fun_add ((((hasDerivAt_id' _).sin.fun_div ((hasDerivAt_id' _).fun_pow 2) (by positivity)).fun_sub ((hasDerivAt_id' _).cos.fun_div (hasDerivAt_id' _) (by positivity))).fun_pow 2)
  rw [hder.deriv]
  grind

end LowerBoundOnTheEnergyOf
